import Mathlib

/-!
# Filler spheres with interface resistance in a heat-conducting resin

Solid spheres of radius a and thermal conductivity sp are embedded in a resin of conductivity sm. Heat conduction is steady and source-free, and each interface has the thermal resistance Ri per unit area.

For a single sphere in a uniform far temperature gradient, x is that gradient times the cosine of the polar angle, and r is the distance from the centre. The temperature, relative to the centre, is x·(r − b·a³/r²) in the resin and 3·sm·ks·r·x/(sp·(ks + 2·sm)) in the sphere. Here ks = sp/(1 + Ri·sp/a) is the sphere's effective conductivity and b = (ks − sm)/(ks + 2·sm).

The length acs = Ri·sm·sp/(sp − sm) is the critical radius if sp > sm. At filler volume fraction φ, the joint conductivity is sm + 3·φ·sm·b to first order and at most sm + φ·(ks − sm).
-/

open Real

namespace FillerSpheresWithInterfaceResistanceIn

/-- For the single-sphere temperature fields, the temperature at the surface on the sphere's side minus that on the resin's side equals the interface resistance times the outward radial heat flux in the sphere. -/
theorem temperature_jump_eq_resistance_mul_outward_flux (a sp sm Ri x : ℝ) (ha : 0 < a) (hsp : 0 < sp) (hsm : 0 < sm) (hRi : 0 < Ri) :
    3 * sm * (sp / (1 + Ri * sp / a)) / (sp * (sp / (1 + Ri * sp / a) + 2 * sm)) * a * x - (a - (sp / (1 + Ri * sp / a) - sm) / (sp / (1 + Ri * sp / a) + 2 * sm) * a ^ 3 / a ^ 2) * x = (-Ri) * sp * deriv (fun r ↦ 3 * sm * (sp / (1 + Ri * sp / a)) / (sp * (sp / (1 + Ri * sp / a) + 2 * sm)) * r * x) a := by
  have hder : HasDerivAt (fun r ↦ 3 * sm * (sp / (1 + Ri * sp / a)) / (sp * (sp / (1 + Ri * sp / a) + 2 * sm)) * r * x) _ a :=
    ((hasDerivAt_id' _).const_mul (3 * sm * (sp / (1 + Ri * sp / a)) / (sp * (sp / (1 + Ri * sp / a) + 2 * sm)))).mul_const x
  rw [hder.deriv]
  field_simp
  ring

/-- For unequal sphere and resin conductivities, the effective conductivity of the sphere minus that of the resin equals (sp − sm)·(a − acs)/(a + Ri·sp). -/
theorem effective_sub_resin_conductivity_eq_via_critical_radius (a sp sm Ri acs ks : ℝ) (ha : 0 < a) (hsp : 0 < sp) (hsm : 0 < sm) (hRi : 0 < Ri)
    (hne : sp - sm ≠ 0) (eacs : acs = Ri * sm * sp / (sp - sm))
    (eks : ks = sp / (1 + Ri * sp / a)) :
    ks - sm = (sp - sm) * (a - acs) / (a + Ri * sp) := by
  subst eks eacs
  field_simp
  ring

/-- The coefficient of the volume fraction in the upper bound on the joint conductivity, minus the one in the first-order formula, equals (ks − sm)²/(ks + 2·sm). -/
theorem upper_bound_slope_sub_dilute_slope (a sp sm Ri ks b : ℝ) (ha : 0 < a) (hsp : 0 < sp) (hsm : 0 < sm) (hRi : 0 < Ri)
    (eks : ks = sp / (1 + Ri * sp / a)) (eb : b = (ks - sm) / (ks + 2 * sm)) :
    ks - sm - 3 * sm * b = (ks - sm) ^ 2 / (ks + 2 * sm) := by
  subst eb eks
  field_simp
  ring

end FillerSpheresWithInterfaceResistanceIn
